import Mathlib

/-!
# Composition dependence of the largest sampling weight in a model Cu–Au alloy

An independence sampler draws trial configurations from a fixed distribution q to sample a target distribution p. Its spectral gap is 1/w*, where w* is the largest weight p/q. The target is a model Cu–Au alloy of N independent sites at temperature T, each holding Au with probability x. The proposal q is assumed to overestimate the energy of each Au atom by δ > 0, and y = δ/(k_B T) > 0 is this error in thermal units. The weight is then largest for the all-Au configuration, which gives (ln w*)/N = ln(x + (1 − x)eʸ). The theorems take this expression as given and differentiate it with respect to the Au fraction x, at fixed y, in the two dilute limits x = 0 and x = 1. In the statements, log is the natural logarithm.
-/

open Real

namespace CompositionDependenceOfTheLargestSampling

/-- At fixed energy error y > 0, the derivative of (ln w*)/N = ln(x + (1 − x)eʸ) with respect to the Au fraction x equals −(1 − e⁻ʸ) at x = 0, the limit of dilute Au. -/
theorem log_max_weight_per_site_slope_at_zero_gold_fraction (y : ℝ) (hy : 0 < y) :
    deriv (fun x ↦ log (x + (1 - x) * exp y)) 0 = -(1 - exp (-y)) := by
  have hder : HasDerivAt (fun x ↦ log (x + (1 - x) * exp y)) _ 0 :=
    ((hasDerivAt_id' _).fun_add (((hasDerivAt_id' _).const_sub 1).mul_const (exp y))).log (by positivity)
  rw [hder.deriv]
  simp only [Real.exp_add, Real.exp_sub, Real.exp_neg]
  field_simp
  ring

/-- At fixed energy error y > 0, the derivative of (ln w*)/N = ln(x + (1 − x)eʸ) with respect to the Au fraction x equals −(eʸ − 1) at x = 1, the limit of dilute Cu. -/
theorem log_max_weight_per_site_slope_at_unit_gold_fraction (y : ℝ) (hy : 0 < y) :
    deriv (fun x ↦ log (x + (1 - x) * exp y)) 1 = -(exp y - 1) := by
  have hder : HasDerivAt (fun x ↦ log (x + (1 - x) * exp y)) _ 1 :=
    ((hasDerivAt_id' _).fun_add (((hasDerivAt_id' _).const_sub 1).mul_const (exp y))).log (by positivity)
  rw [hder.deriv]
  ring

end CompositionDependenceOfTheLargestSampling
